import Mathlib

/-!
# Depletion layer growth in anodic bonding

A silicon wafer and a glass wafer are in contact, and a constant voltage V is applied with the silicon as anode. Singly charged cations, the only mobile species in the glass, drift away from the silicon with constant mobility and leave a depletion layer with immobile negative charge. The model is one-dimensional and has no diffusion, and no charge crosses the interface between silicon and glass. L is the thickness of the glass, rho the resistivity of the neutral glass and eps its absolute permittivity. rc > 0 is the charge density of the mobile cations in the neutral glass, so the charge density in the depletion layer is −rc. The layer has the final thickness xd = √(2·eps·V/rc), and its thickness at time t is xd·tanh(t/tau) with the time constant tau.
-/

open Real

namespace DepletionLayerGrowthInAnodicBonding

/-- The time constant of the layer growth, tau = 2·eps·rho·L/xd, is equal to rc·rho·L·xd/V. -/
theorem time_constant_eq_charge_density_mul_resistivity_form (V L rho eps rc xd tau : ℝ) (hV : 0 < V) (hL : 0 < L) (hrho : 0 < rho) (heps : 0 < eps)
    (hrc : 0 < rc) (exd : xd = √(2 * eps * V / rc)) (etau : tau = 2 * eps * rho * L / xd) :
    tau = rc * rho * L * xd / V := by
  subst etau exd
  grind

/-- The field energy per area in the final depletion layer, rc²·xd³/(6·eps), is one third of the product of the voltage V and rc·xd, the magnitude of the layer's fixed charge per area. -/
theorem final_field_energy_eq_third_charge_magnitude_mul_voltage (V eps rc xd : ℝ) (hV : 0 < V) (heps : 0 < eps) (hrc : 0 < rc)
    (exd : xd = √(2 * eps * V / rc)) :
    rc ^ 2 * xd ^ 3 / (6 * eps) = rc * xd * V / 3 := by
  subst exd
  grind

end DepletionLayerGrowthInAnodicBonding
